import Mathlib

/-!
# Path factors of a refracting surface and a mirror at normal incidence

Light meets an optical surface at normal incidence. The surface is displaced along its normal by hh, counted positive in the direction of the arriving light. The path factor is the derivative of the optical path with respect to hh. The refractive index is n1 in front of the surface and n2 behind a refracting surface. For the refracting surface, L is the distance from its undisplaced position to a fixed plane behind it, and the optical path between these two positions is n1·hh + n2·(L − hh). For the mirror, L is the distance from a fixed plane in front to the undisplaced mirror, and the optical path to the mirror and back is 2·n1·(L + hh).
-/

open Real

namespace PathFactorsOfARefractingSurface

/-- The derivative of the optical path through a refracting surface with respect to the surface displacement is the index in front minus the index behind, n1 − n2. -/
theorem refracting_surface_path_factor_eq_index_difference (n1 n2 hh L : ℝ) (hn1 : 0 < n1) (hn2 : 0 < n2) (hhh : 0 < hh) (hL : 0 < L) :
    deriv (fun hh ↦ n1 * hh + n2 * (L - hh)) hh = n1 - n2 := by
  have hder : HasDerivAt (fun hh ↦ n1 * hh + n2 * (L - hh)) _ hh :=
    ((hasDerivAt_id' _).const_mul n1).fun_add (((hasDerivAt_id' _).const_sub L).const_mul n2)
  rw [hder.deriv]
  ring

/-- The derivative of the optical path to a mirror and back with respect to the mirror displacement is twice the index in front of the mirror, 2·n1. -/
theorem mirror_path_factor_eq_twice_index (n1 hh L : ℝ) (hn1 : 0 < n1) (hhh : 0 < hh) (hL : 0 < L) :
    deriv (fun hh ↦ 2 * n1 * (L + hh)) hh = 2 * n1 := by
  have hder : HasDerivAt (fun hh ↦ 2 * n1 * (L + hh)) _ hh :=
    ((hasDerivAt_id' _).const_add L).const_mul (2 * n1)
  rw [hder.deriv]
  ring

end PathFactorsOfARefractingSurface
